import Mathlib

/-!
# Electron density and flux in a linearly graded SiGe base

In the neutral base of an npn SiGe transistor, the band gap narrows linearly from the emitter edge to the collector edge. The hole density, the electron diffusivity Dn and the effective densities of states are uniform, both carriers obey Boltzmann statistics, electrons do not recombine, and the base–collector voltage is zero. L is the width of the neutral base and x the distance from its emitter edge. A is the decrease of the gap across the base divided by kT, and v is the base–emitter voltage times q/kT. kk is the squared intrinsic carrier density at the emitter edge divided by the hole density. The electron density at x is nx = C1 + C2·exp(A·x/L), with the constants C1 = kk·(exp v − 1)/(1 − exp(−A)) and C2 = kk·exp v − C1.
-/

open Real

namespace ElectronDensityAndFluxInA

/-- At the emitter edge of the base, the electron density profile has the value kk·exp v. -/
theorem electron_density_at_emitter_edge (A L kk v : ℝ) (hA : 0 < A) (hL : 0 < L) (hkk : 0 < kk) (hv : 0 < v)
    (hne : 1 - exp (-A) ≠ 0) :
    kk * (exp v - 1) / (1 - exp (-A)) + (kk * exp v - kk * (exp v - 1) / (1 - exp (-A))) * exp (A * 0 / L) = kk * exp v := by
  norm_num

/-- For this density profile, the diffusion and drift fluxes of electrons towards the collector add up to Dn·kk·A·(exp v − 1)/(L·(1 − exp(−A))), the same value at every x > 0. -/
theorem drift_diffusion_flux_of_density_profile (A x L Dn kk v C1 C2 nx : ℝ) (hA : 0 < A) (hx : 0 < x) (hL : 0 < L) (hDn : 0 < Dn)
    (hkk : 0 < kk) (hv : 0 < v) (hne : 1 - exp (-A) ≠ 0) (hne1 : L * (1 - exp (-A)) ≠ 0)
    (eC1 : C1 = kk * (exp v - 1) / (1 - exp (-A))) (eC2 : C2 = kk * exp v - C1)
    (enx : nx = C1 + C2 * exp (A * x / L)) :
    (-Dn) * deriv (fun x ↦ kk * (exp v - 1) / (1 - exp (-A)) + (kk * exp v - kk * (exp v - 1) / (1 - exp (-A))) * exp (A * x / L)) x + Dn * A * nx / L = Dn * kk * A * (exp v - 1) / (L * (1 - exp (-A))) := by
  subst enx eC2 eC1
  have hder : HasDerivAt (fun x ↦ kk * (exp v - 1) / (1 - exp (-A)) + (kk * exp v - kk * (exp v - 1) / (1 - exp (-A))) * exp (A * x / L)) _ x :=
    ((((hasDerivAt_id' _).const_mul A).div_const L).exp.const_mul (kk * exp v - kk * (exp v - 1) / (1 - exp (-A)))).const_add (kk * (exp v - 1) / (1 - exp (-A)))
  rw [hder.deriv]
  field_simp
  ring

end ElectronDensityAndFluxInA
